import Mathlib

/-!
# Bond-order conservation and the heat of end-on adsorption of a diatomic molecule

A diatomic AB binds through A on top of one atom M of a rigid metal surface. B does not interact with the metal, and the nuclei are classical and at rest. A bond of well depth ε and order y has Morse binding energy ε(2y−y²). Bond energies add, and bond order is conserved: M–A has order x and A–B has order 1−x. The well depths are q for M–A and d for A–B, and r = q/d. The heat of adsorption Q = q²/(q+d) is the energy released at the optimal order x* = q/(q+d). When A touches three equivalent metal atoms, y1, y2, y3 are its bond orders to them. A lone atom sharing total order 1 equally among m metal neighbours (m is treated as a positive real) is bound by q(2−1/m).
-/

open Real

namespace BondOrderConservationAndTheHeat

/-- The binding energies of M–A at order x and A–B at order 1−x, minus the binding energy d of the free molecule, give a released energy q(2x−x²) − dx². -/
theorem energy_released_under_bond_order_conservation (q d x : ℝ) (hq : 0 < q) (hd : 0 < d) (hx : 0 < x) :
    q * (2 * x - x ^ 2) + d * (2 * (1 - x) - (1 - x) ^ 2) - d = q * (2 * x - x ^ 2) - d * x ^ 2 := by
  ring

/-- The energy released at M–A order x equals Q = q²/(q+d) minus (q+d) times the squared deviation of x from x* = q/(q+d). -/
theorem energy_released_eq_heat_sub_square (q d x : ℝ) (hq : 0 < q) (hd : 0 < d) (hx : 0 < x) :
    q * (2 * x - x ^ 2) - d * x ^ 2 = q ^ 2 / (q + d) - (q + d) * (x - q / (q + d)) ^ 2 := by
  field_simp
  ring

/-- The leading term q²/d for a weak metal bond is 1 + q/d times the heat of adsorption. -/
theorem weak_metal_bond_leading_term_div_heat (q d : ℝ) (hq : 0 < q) (hd : 0 < d) :
    q ^ 2 / d / (q ^ 2 / (q + d)) = 1 + q / d := by
  field_simp
  ring

/-- The two-term approximation (q²/d)(1 − q/d) for a weak metal bond is 1 − (q/d)² times the heat of adsorption. -/
theorem weak_metal_bond_two_terms_div_heat (q d : ℝ) (hq : 0 < q) (hd : 0 < d) :
    q ^ 2 / d * (1 - q / d) / (q ^ 2 / (q + d)) = 1 - (q / d) ^ 2 := by
  field_simp
  ring

/-- The heat of adsorption equals q − d, the energy released by breaking A–B and binding A to M, plus d²/(q+d). -/
theorem heat_eq_well_depth_difference_add_remainder (q d : ℝ) (hq : 0 < q) (hd : 0 < d) :
    q ^ 2 / (q + d) = q - d + d ^ 2 / (q + d) := by
  field_simp
  ring

/-- The leading term q for a strong metal bond is 1 + d/q times the heat of adsorption. -/
theorem strong_metal_bond_leading_term_div_heat (q d : ℝ) (hq : 0 < q) (hd : 0 < d) :
    q / (q ^ 2 / (q + d)) = 1 + d / q := by
  field_simp

/-- The two-term approximation q − d for a strong metal bond is 1 − (d/q)² times the heat of adsorption. -/
theorem strong_metal_bond_two_terms_div_heat (q d : ℝ) (hq : 0 < q) (hd : 0 < d) :
    (q - d) / (q ^ 2 / (q + d)) = 1 - (d / q) ^ 2 := by
  field_simp
  ring

/-- At fixed d, the local scaling exponent q ∂(ln Q)/∂q of the heat of adsorption equals 2 − x*. -/
theorem heat_scaling_exponent_in_metal_bond_depth (q d : ℝ) (hq : 0 < q) (hd : 0 < d) :
    q * deriv (fun q ↦ log (q ^ 2 / (q + d))) q = 2 - q / (q + d) := by
  have hder : HasDerivAt (fun q ↦ log (q ^ 2 / (q + d))) _ q :=
    (((hasDerivAt_id' _).fun_pow 2).fun_div ((hasDerivAt_id' _).add_const d) (by positivity)).log (by positivity)
  rw [hder.deriv]
  field_simp
  ring

/-- At fixed q, the local scaling exponent d ∂(ln Q)/∂d of the heat of adsorption equals −(1 − x*). -/
theorem heat_scaling_exponent_in_internal_bond_depth (q d : ℝ) (hq : 0 < q) (hd : 0 < d) :
    d * deriv (fun d ↦ log (q ^ 2 / (q + d))) d = -(1 - q / (q + d)) := by
  have hder : HasDerivAt (fun d ↦ log (q ^ 2 / (q + d))) _ d :=
    ((hasDerivAt_const _ (q ^ 2)).fun_div ((hasDerivAt_id' _).const_add q) (by positivity)).log (by positivity)
  rw [hder.deriv]
  field_simp
  ring

/-- The sum of the squares of three bond orders equals one third of the square of their total plus the sum of their squared deviations from the mean. -/
theorem three_bond_orders_sum_sq_eq_equal_sharing_add_deviations (y1 y2 y3 : ℝ) :
    y1 ^ 2 + y2 ^ 2 + y3 ^ 2 = (y1 + y2 + y3) ^ 2 / 3 + (y1 - (y1 + y2 + y3) / 3) ^ 2 + (y2 - (y1 + y2 + y3) / 3) ^ 2 + (y3 - (y1 + y2 + y3) / 3) ^ 2 := by
  ring

/-- For a homonuclear molecule, in units of d, the heat 2r(2 − 1/m) − 1 of dissociative adsorption into two m-fold sites minus the on-top molecular heat r²/(1+r) equals ((3 − 2/m)r(1+r) − 1)/(1+r). -/
theorem dissociative_sub_on_top_heat (r m : ℝ) (hr : 0 < r) (hm : 0 < m) :
    2 * r * (2 - 1 / m) - 1 - r ^ 2 / (1 + r) = ((3 - 2 / m) * r * (1 + r) - 1) / (1 + r) := by
  field_simp
  ring

end BondOrderConservationAndTheHeat
